import Mathlib

/-!
# Exchange in spin-polarised lithium with hydrogenic orbitals: the spin-down tail and the spin-up source term

The setting is the optimised effective exchange potential of the configuration 1s↑ 2s↑ 1s↓, in atomic units, without correlation, using the orbitals of a Coulomb potential −ζ/r. The scaled radius is x = ζr > 0. P1 and P2 are the scaled 1s and 2s radial functions. Y11, Y12 and Y22 are the Coulomb integrals Yij(x) = ∫₀^∞ Pi(x′)Pj(x′)/max(x,x′) dx′; their closed forms are taken as premises. The spin-down exchange potential, divided by ζ, is −Y11. In the spin-up channel, X1 = −P1·Y11 − P2·Y12 and X2 = −P1·Y12 − P2·Y22 are the scaled exchange operator applied to P1 and P2. Src is the exchange source term in the differential equation for the spin-up orbital shifts that remains after the local potential is eliminated.
-/

open Real

namespace ExchangeInSpinPolarisedLithiumWith

/-- The relative deviation 1 − x·Y11 of the scaled spin-down exchange potential −Y11 from the Coulomb tail −1/x equals (1 + x)·exp(−2x) for every x > 0. -/
theorem spin_down_relative_deviation_from_coulomb_tail (x Y11 : ℝ) (hx : 0 < x) (eY11 : Y11 = 1 / x - (1 + 1 / x) * exp ((-2) * x)) :
    1 - x * Y11 = (1 + x) * exp ((-2) * x) := by
  subst eY11
  field_simp
  ring

/-- The combination P2·X1 − P1·X2 of the spin-up exchange terms equals the source term Src = P1·P2·(Y22 − Y11) + (P1² − P2²)·Y12. -/
theorem spin_up_exchange_combination_eq_source_term (x P1 P2 Y11 Y12 Y22 Src X1 X2 : ℝ) (hx : 0 < x) (eP1 : P1 = 2 * x * exp (-x))
    (eP2 : P2 = x * (2 - x) * exp ((-x) / 2) / √8)
    (eY11 : Y11 = 1 / x - (1 + 1 / x) * exp ((-2) * x))
    (eY12 : Y12 = 2 * √2 * (2 + 3 * x) * exp ((-3) * x / 2) / 27)
    (eY22 : Y22 = 1 / x - (1 / x + 3 / 4 + x / 4 + x ^ 2 / 8) * exp (-x))
    (eSrc : Src = P1 * P2 * (Y22 - Y11) + (P1 ^ 2 - P2 ^ 2) * Y12)
    (eX1 : X1 = (-P1) * Y11 - P2 * Y12) (eX2 : X2 = (-P1) * Y12 - P2 * Y22) :
    P2 * X1 - P1 * X2 = Src := by
  subst eX2 eX1 eSrc eY22 eY12 eY11 eP2 eP1
  ring

end ExchangeInSpinPolarisedLithiumWith
